import Mathlib

/-!
# Blocking laws for membrane filtration at constant pressure

A suspension is filtered through a membrane at constant pressure difference dps and constant viscosity eta1. The retained solids are proportional to the filtrate volume v. The initial flow is q0, and b is the initial fractional loss of flow per unit filtrate volume.

In complete blocking, each particle seals open membrane area; the flow at v is qc. In intermediate blocking, particles may also land on deposit, where they seal nothing; the flow is qi. In standard blocking, deposit uniformly narrows equal cylindrical pores. In cake blocking, a uniform, incompressible layer of specific resistance am lies on a membrane of resistance rm1 and face area ar; cm1 is the dry mass deposited per unit filtrate volume.

The time is s, and vc and vs are the volumes collected up to s in complete and standard blocking.
-/

open Real

namespace BlockingLawsForMembraneFiltrationAt

/-- For a flow that falls linearly with filtrate volume, as in complete blocking, the derivative of the inverse flow with respect to volume is b·q0 times the square of the inverse flow, wherever the flow is nonzero. -/
theorem complete_blocking_deriv_inverse_flow (v b q0 qc : ℝ) (hv : 0 < v) (hb : 0 < b) (hq0 : 0 < q0) (hne : q0 * (1 - b * v) ≠ 0)
    (hne1 : qc ≠ 0) (eqc : qc = q0 * (1 - b * v)) :
    deriv (fun v ↦ 1 / (q0 * (1 - b * v))) v = b * q0 * (1 / qc) ^ 2 := by
  subst eqc
  have hder : HasDerivAt (fun v ↦ 1 / (q0 * (1 - b * v))) _ v :=
    (hasDerivAt_const _ 1).fun_div ((((hasDerivAt_id' _).const_mul b).const_sub 1).const_mul q0) hne
  rw [hder.deriv]
  field_simp
  ring

/-- For a flow that decays exponentially with filtrate volume, as in intermediate blocking, the derivative of the inverse flow with respect to volume is b times the inverse flow. -/
theorem intermediate_blocking_deriv_inverse_flow (v b q0 qi : ℝ) (hv : 0 < v) (hb : 0 < b) (hq0 : 0 < q0) (eqi : qi = q0 * exp ((-b) * v)) :
    deriv (fun v ↦ 1 / (q0 * exp ((-b) * v))) v = b * (1 / qi) := by
  subst eqi
  have hder : HasDerivAt (fun v ↦ 1 / (q0 * exp ((-b) * v))) _ v :=
    (hasDerivAt_const _ 1).fun_div (((hasDerivAt_id' _).const_mul (-b)).exp.const_mul q0) (by positivity)
  rw [hder.deriv]
  field_simp
  ring

/-- For membrane and cake resistances in series, the derivative of the inverse flow with respect to filtrate volume is eta1·am·cm1/(ar²·dps), which does not depend on the volume. -/
theorem cake_blocking_deriv_inverse_flow (v dps eta1 am cm1 rm1 ar : ℝ) (hv : 0 < v) (hdps : 0 < dps) (heta1 : 0 < eta1)
    (ham : 0 < am) (hcm1 : 0 < cm1) (hrm1 : 0 < rm1) (har : 0 < ar) :
    deriv (fun v ↦ eta1 * (rm1 + am * cm1 * v / ar) / (ar * dps)) v = eta1 * am * cm1 / (ar ^ 2 * dps) := by
  have hder : HasDerivAt (fun v ↦ eta1 * (rm1 + am * cm1 * v / ar) / (ar * dps)) _ v :=
    (((((hasDerivAt_id' _).const_mul (am * cm1)).div_const ar).const_add rm1).const_mul eta1).div_const (ar * dps)
  rw [hder.deriv]
  ring

/-- The time derivative of the collected volume (1 − exp(−b·q0·s))/b equals the complete-blocking flow at that volume, q0·(1 − b·vc). -/
theorem complete_blocking_deriv_volume_in_time (b q0 s vc : ℝ) (hb : 0 < b) (hq0 : 0 < q0) (hs : 0 < s)
    (evc : vc = (1 - exp ((-b) * q0 * s)) / b) :
    deriv (fun s ↦ (1 - exp ((-b) * q0 * s)) / b) s = q0 * (1 - b * vc) := by
  subst evc
  have hder : HasDerivAt (fun s ↦ (1 - exp ((-b) * q0 * s)) / b) _ s :=
    (((hasDerivAt_id' _).const_mul ((-b) * q0)).exp.const_sub 1).div_const b
  rw [hder.deriv]
  field_simp
  ring

/-- The time derivative of the collected volume q0·s/(1 + b·q0·s/2) equals the standard-blocking flow at that volume, q0·(1 − b·vs/2)². -/
theorem standard_blocking_deriv_volume_in_time (b q0 s vs : ℝ) (hb : 0 < b) (hq0 : 0 < q0) (hs : 0 < s)
    (evs : vs = q0 * s / (1 + b * q0 * s / 2)) :
    deriv (fun s ↦ q0 * s / (1 + b * q0 * s / 2)) s = q0 * (1 - b * vs / 2) ^ 2 := by
  subst evs
  have hder : HasDerivAt (fun s ↦ q0 * s / (1 + b * q0 * s / 2)) _ s :=
    ((hasDerivAt_id' _).const_mul q0).fun_div ((((hasDerivAt_id' _).const_mul (b * q0)).div_const 2).const_add 1) (by positivity)
  rw [hder.deriv]
  field_simp
  ring

end BlockingLawsForMembraneFiltrationAt
